import Mathlib

/-!
# Field charging of a dielectric sphere by ions

A uniform dielectric sphere of radius a and relative permittivity k sits in a gas of permittivity ε₀ under a uniform field E. At distance r from its centre and angle θ from the field, the outside potential is −E·f(r)·cos θ + q/(4πε₀r), with radial profile f(r) = r − ((k − 1)/(k + 2))·a³/r². The charge q, initially zero, is spread evenly over the surface.

Positive ions of charge e, mobility b and far density n flow steadily along the field lines onto the sphere, taken as at rest. Diffusion, image forces and space charge are neglected. In this model the fraction s of the saturation charge obeys ds/dx = (1 − s)², where x = t/τ is the time t since charging began divided by the charging time τ = 4ε₀/(neb).
-/

open Real

namespace FieldChargingOfADielectricSphere

/-- For positive k and a, the radial profile f of the potential has the value 3a/(k + 2) at the surface r = a. -/
theorem radial_profile_at_surface (k a : ℝ) (hk : 0 < k) (ha : 0 < a) :
    a - (k - 1) / (k + 2) * a ^ 3 / a ^ 2 = 3 * a / (k + 2) := by
  field_simp
  ring

/-- For positive k and a, the derivative of the radial profile f with respect to r equals 3k/(k + 2) at r = a. This is the factor multiplying E·cos θ in the radial field at the surface. -/
theorem radial_profile_derivative_at_surface (k a : ℝ) (hk : 0 < k) (ha : 0 < a) :
    deriv (fun r ↦ r - (k - 1) / (k + 2) * a ^ 3 / r ^ 2) a = 3 * k / (k + 2) := by
  have hder : HasDerivAt (fun r ↦ r - (k - 1) / (k + 2) * a ^ 3 / r ^ 2) _ a :=
    (hasDerivAt_id' _).fun_sub ((hasDerivAt_const _ ((k - 1) / (k + 2) * a ^ 3)).fun_div ((hasDerivAt_id' _).fun_pow 2) (by positivity))
  rw [hder.deriv]
  field_simp
  ring

/-- At every scaled time x > 0, the charge fraction s = x/(1 + x) satisfies the charging equation ds/dx = (1 − s)². -/
theorem charge_fraction_satisfies_charging_equation (x : ℝ) (hx : 0 < x) :
    deriv (fun x ↦ x / (1 + x)) x = (1 - x / (1 + x)) ^ 2 := by
  have hder : HasDerivAt (fun x ↦ x / (1 + x)) _ x :=
    (hasDerivAt_id' _).fun_div ((hasDerivAt_id' _).const_add 1) (by positivity)
  rw [hder.deriv]
  field_simp
  ring

end FieldChargingOfADielectricSphere
